import Mathlib

/-!
# Viscosity of a dilute symmetric electrolyte in shear flow

Point ions of charge ±qs, each species at number density ns with diffusion coefficient Ds and friction ζ = kT/Ds, move in a solvent of permittivity es at thermal energy kT (SI units). They are carried by the flow (gd·y, 0, 0), without hydrodynamic interaction. Correlations are linearised (Debye–Hückel theory) and taken to first order in the shear rate gd. The inverse screening length is ka, with ka² = 2·ns·qs²/(es·kT).

The charge density ρ around a cation gives the added shear stress −[ns·qs/(4π·es)] ∫ ρ·xy/r³ d³r, where ns·qs/es = ka²·kT/(2·qs). Parseval's theorem turns this into an integral over d³k/(2π)³. The wave vector has components kx, ky, kz and squared length ksq. The first-order change ft1 of the Fourier transform of ρ and the transform −8π·kx·ky/ksq² of xy/r³ are taken as given.
-/

open Real

namespace ViscosityOfADiluteSymmetricElectrolyte

/-- The drift coefficient 2·qs/ζ of an ion pair, multiplied by 2·ns·qs and divided by the permittivity, equals 2·Ds times the squared inverse screening length 2·ns·qs²/(es·kT). -/
theorem drift_coefficient_gives_screening_coefficient (Ds qs ns es kT : ℝ) (hDs : 0 < Ds) (hqs : 0 < qs) (hns : 0 < ns) (hes : 0 < es)
    (hkT : 0 < kT) :
    2 * ns * qs * (2 * qs / (kT / Ds)) / es = 2 * Ds * (2 * ns * qs ^ 2 / (es * kT)) := by
  field_simp

/-- For a wave vector with positive components and the distortion ft1 = gd·qs·ka²·kx·ky/(Ds·(ksq + ka²)³), the product of the stress prefactor, ft1 and the transform of xy/r³, divided by the shear rate, equals ζ·ka⁴·kx²·ky²/(ksq²·(ksq + ka²)³). -/
theorem added_viscosity_integrand_of_fourier_mode (kx ky kz ka Ds gd qs kT ksq ft1 : ℝ) (hkx : 0 < kx) (hky : 0 < ky) (hkz : 0 < kz)
    (hka : 0 < ka) (hDs : 0 < Ds) (hgd : 0 < gd) (hqs : 0 < qs) (hkT : 0 < kT)
    (eksq : ksq = kx ^ 2 + ky ^ 2 + kz ^ 2)
    (eft1 : ft1 = gd * qs * ka ^ 2 * kx * ky / (Ds * (ksq + ka ^ 2) ^ 3)) :
    (-(ka ^ 2 * kT / (2 * qs))) / (4 * π) * ft1 * ((-8) * π * kx * ky / ksq ^ 2) / gd = kT / Ds * ka ^ 4 * kx ^ 2 * ky ^ 2 / (ksq ^ 2 * (ksq + ka ^ 2) ^ 3) := by
  subst eft1 eksq
  field_simp
  ring

end ViscosityOfADiluteSymmetricElectrolyte
